import Mathlib

/-!
# Indium loss in InGaN growth and the surface temperature of a wafer above a gas gap

A growing InGaN surface is one cation layer with ns sites per unit area and indium content x (xs; initially xi). Indium arrives with flux fs, is buried with flux gs·x (gs: total cation flux) and desorbs with flux ks·x, so ns·dx/dtau = fs − (gs + ks)·x, with tau the time. Here ks = kinf·exp(−Es·bs), with constant prefactor kinf, desorption energy Es, surface temperature Tt and bs = 1/Tt (Boltzmann's constant is 1). The flux ratio is rs = fs/gs, and Ls is the fraction of arriving indium that desorbs.

The wafer (thickness ts, thermal conductivity Kws) lies above a susceptor at temperature Tss, across a gas gap (width ds, thermal conductivity Kgs). Heat is conducted through gap and wafer in series and leaves the surface, with transfer coefficient Hs, to surroundings at temperature Tcs.
-/

open Real

namespace IndiumLossInInganGrowthAnd

/-- The indium content that relaxes exponentially from xi to the steady value fs/(gs + ks), with time constant ns/(gs + ks), satisfies the indium balance of the layer. -/
theorem exponential_relaxation_solves_indium_balance (gs ks fs ns tau xi : ℝ) (hgs : 0 < gs) (hks : 0 < ks) (hfs : 0 < fs) (hns : 0 < ns)
    (htau : 0 < tau) (hxi : 0 < xi) :
    ns * deriv (fun tau ↦ fs / (gs + ks) + (xi - fs / (gs + ks)) * exp ((-(gs + ks)) * tau / ns)) tau = fs - (gs + ks) * (fs / (gs + ks) + (xi - fs / (gs + ks)) * exp ((-(gs + ks)) * tau / ns)) := by
  have hder : HasDerivAt (fun tau ↦ fs / (gs + ks) + (xi - fs / (gs + ks)) * exp ((-(gs + ks)) * tau / ns)) _ tau :=
    ((((hasDerivAt_id' _).const_mul (-(gs + ks))).div_const ns).exp.const_mul (xi - fs / (gs + ks))).const_add (fs / (gs + ks))
  rw [hder.deriv]
  field_simp
  ring

/-- At the steady content x = fs/(gs + ks), the desorbing flux divided by the arriving flux equals 1 − x/(fs/gs). -/
theorem lost_fraction_eq_one_sub_content_over_flux_ratio (gs ks fs : ℝ) (hgs : 0 < gs) (hks : 0 < ks) (hfs : 0 < fs) :
    ks * (fs / (gs + ks)) / fs = 1 - fs / (gs + ks) / (fs / gs) := by
  field_simp
  ring

/-- At fixed fluxes, the steady content x = rs/(1 + ks/gs), with ks = kinf·exp(−Es/Tt), has the temperature derivative −x·(1 − x/rs)·Es/Tt². -/
theorem temperature_derivative_of_steady_indium_content (rs gs kinf Es Tt : ℝ) (hrs : 0 < rs) (hgs : 0 < gs) (hkinf : 0 < kinf) (hEs : 0 < Es)
    (hTt : 0 < Tt) :
    deriv (fun Tt ↦ rs / (1 + kinf * exp ((-Es) / Tt) / gs)) Tt = (-(rs / (1 + kinf * exp ((-Es) / Tt) / gs))) * (1 - rs / (1 + kinf * exp ((-Es) / Tt) / gs) / rs) * Es / Tt ^ 2 := by
  have hder : HasDerivAt (fun Tt ↦ rs / (1 + kinf * exp ((-Es) / Tt) / gs)) _ Tt :=
    (hasDerivAt_const _ rs).fun_div (((((hasDerivAt_const _ (-Es)).fun_div (hasDerivAt_id' _) (by positivity)).exp.const_mul kinf).div_const gs).const_add 1) (by positivity)
  rw [hder.deriv]
  field_simp
  ring

/-- At fixed fluxes, the apparent activation energy, defined as the derivative of the logarithm of the steady content with respect to bs, equals Es times the lost fraction ks/(gs + ks). -/
theorem apparent_activation_energy_eq_desorption_energy_mul_lost_fraction (rs gs kinf Es bs : ℝ) (hrs : 0 < rs) (hgs : 0 < gs) (hkinf : 0 < kinf) (hEs : 0 < Es)
    (hbs : 0 < bs) :
    deriv (fun bs ↦ log (rs / (1 + kinf * exp ((-Es) * bs) / gs))) bs = Es * kinf * exp ((-Es) * bs) / (gs + kinf * exp ((-Es) * bs)) := by
  have hder : HasDerivAt (fun bs ↦ log (rs / (1 + kinf * exp ((-Es) * bs) / gs))) _ bs :=
    ((hasDerivAt_const _ rs).fun_div (((((hasDerivAt_id' _).const_mul (-Es)).exp.const_mul kinf).div_const gs).const_add 1) (by positivity)).log (by positivity)
  rw [hder.deriv]
  field_simp
  ring

/-- The prefactor rs·Ls·(1 − Ls) of the temperature sensitivity of the indium content equals rs/4 − rs·(Ls − 1/2)². -/
theorem sensitivity_prefactor_completed_square (rs Ls : ℝ) (hrs : 0 < rs) (hLs : 0 < Ls) :
    rs * Ls * (1 - Ls) = rs / 4 - rs * (Ls - 1 / 2) ^ 2 := by
  ring

/-- For xs ≠ 1, the expression (1 − Ls)/(1 − xs) + Ls, which multiplies d ln x in the differentiated steady balance at fixed gallium flux, equals (1 − Ls·xs)/(1 − xs). -/
theorem fixed_gallium_flux_coefficient_as_single_fraction (Ls xs : ℝ) (hLs : 0 < Ls) (hxs : 0 < xs) (hne : 1 - xs ≠ 0) :
    (1 - Ls) / (1 - xs) + Ls = (1 - Ls * xs) / (1 - xs) := by
  field_simp
  ring

/-- For Ls·xs ≠ 1, the factor (1 − xs)/(1 − Ls·xs), which multiplies Ls·Es in the apparent activation energy at fixed gallium flux, equals 1 − xs·(1 − Ls)/(1 − Ls·xs). -/
theorem fixed_gallium_flux_factor_as_one_sub_correction (Ls xs : ℝ) (hLs : 0 < Ls) (hxs : 0 < xs) (hne : 1 - Ls * xs ≠ 0) :
    (1 - xs) / (1 - Ls * xs) = 1 - xs * (1 - Ls) / (1 - Ls * xs) := by
  grind

/-- With B = Hs·(ds/Kgs + ts/Kws), the surface temperature T = Tcs + (Tss − Tcs)/(1 + B) has the derivative −q/(Kgs·(1 + B)) with respect to the gap width ds, where q = Hs·(T − Tcs) is the heat flux. -/
theorem surface_temperature_derivative_with_respect_to_gap (Kws ts Hs Kgs ds Tss Tcs : ℝ) (hKws : 0 < Kws) (hts : 0 < ts) (hHs : 0 < Hs)
    (hKgs : 0 < Kgs) (hds : 0 < ds) (hTss : 0 < Tss) (hTcs : 0 < Tcs) :
    deriv (fun ds ↦ Tcs + (Tss - Tcs) / (1 + Hs * (ds / Kgs + ts / Kws))) ds = (-Hs) * ((Tss - Tcs) / (1 + Hs * (ds / Kgs + ts / Kws))) / (Kgs * (1 + Hs * (ds / Kgs + ts / Kws))) := by
  have hder : HasDerivAt (fun ds ↦ Tcs + (Tss - Tcs) / (1 + Hs * (ds / Kgs + ts / Kws))) _ ds :=
    ((hasDerivAt_const _ (Tss - Tcs)).fun_div (((((hasDerivAt_id' _).div_const Kgs).add_const (ts / Kws)).const_mul Hs).const_add 1) (by positivity)).const_add Tcs
  rw [hder.deriv]
  field_simp
  ring

end IndiumLossInInganGrowthAnd
